import Mathlib

/-!
# Breathing mode of CH₄: moment of inertia and vibration–rotation constant

CH₄ is modelled as a regular tetrahedron of four hydrogen nuclei, each of mass mm, around a central carbon; rr is the equilibrium bond length. In the breathing mode the carbon rests and all bonds share one length r. The mass-weighted normal coordinate is q = 2√mm·(r − rr), and the moment of inertia about any axis through the centre is (8/3)·mm·r².

Only this mode is kept. Each bond has a Morse potential proportional to (1 − exp(−bb·(r − rr)))², so bb is the Morse parameter, an inverse length. To leading order in the vibrational amplitude, the rotational constant with v quanta is Bₑ − α₁(v + ½), where Bₑ is its equilibrium value. At fixed mass and bond force constant, the vibration–rotation constant α₁ is a positive constant times (bb·rr − 1)/rr⁴. These expressions for the moment of inertia and α₁ are taken as given.
-/

open Real

namespace BreathingModeOfChMomentOf

/-- The derivative of the moment of inertia (8/3)·mm·(rr + q/(2√mm))² with respect to the breathing coordinate q, at equilibrium (q = 0), is (8/3)·√mm·rr. -/
theorem inertia_derivative_along_breathing_coordinate (mm rr : ℝ) (hmm : 0 < mm) (hrr : 0 < rr) :
    deriv (fun q ↦ 8 / 3 * mm * (rr + q / (2 * √mm)) ^ 2) 0 = 8 / 3 * √mm * rr := by
  have hder : HasDerivAt (fun q ↦ 8 / 3 * mm * (rr + q / (2 * √mm)) ^ 2) _ 0 :=
    ((((hasDerivAt_id' _).div_const (2 * √mm)).const_add rr).fun_pow 2).const_mul (8 / 3 * mm)
  rw [hder.deriv]
  grind

/-- At fixed Morse parameter bb, the equilibrium bond length rr times the derivative with respect to rr of the factor (bb·rr − 1)/rr⁴ in the vibration–rotation constant equals (4 − 3·bb·rr)/rr⁴. -/
theorem bond_length_derivative_of_vibration_rotation_factor (rr bb : ℝ) (hrr : 0 < rr) (hbb : 0 < bb) :
    rr * deriv (fun rr ↦ (bb * rr - 1) / rr ^ 4) rr = (4 - 3 * bb * rr) / rr ^ 4 := by
  have hder : HasDerivAt (fun rr ↦ (bb * rr - 1) / rr ^ 4) _ rr :=
    (((hasDerivAt_id' _).const_mul bb).sub_const 1).fun_div ((hasDerivAt_id' _).fun_pow 4) (by positivity)
  rw [hder.deriv]
  field_simp
  ring

end BreathingModeOfChMomentOf
